import Mathlib

/-!
# Largest ellipse in a parabolic focus-exposure window

At dose E and defocus z, a printed line has model width w = w₀ − [a ln(E/E₀) + bz²], with a, b > 0. The process window is |w − w₀| ≤ D. An axis-aligned ellipse in the (z, ln E) plane is centred at z = 0 and a free dose Ec. Its full axis along z, divided by 2√(2D/b), is q (relative depth of focus). Its full axis along ln E, divided by 2D/a, is eta (relative exposure latitude). The parameter s is a boundary point's height, from −1 (lowest dose) to 1 (highest). On the boundary, the scaled width error (w₀ − w)/D is F(s) = c + eta·s + 2q²(1 − s²), where c = (a/D) ln(Ec/E₀). For 1/2 ≤ q ≤ 1, the tallest fitting ellipse has eta = 4q(1 − q), taken as given here. The scaled area is q·eta.
-/

open Real

namespace LargestEllipseInAParabolicFocus

/-- The scaled width error on the ellipse relative to its lowest point, F(s) − F(−1) = eta·s + 2q²(1 − s²) − (−eta), factors as (1 + s)(eta + 2q²(1 − s)). -/
theorem width_error_relative_to_lowest_point_factors (s q eta : ℝ) (hq : 0 < q) (heta : 0 < eta) :
    (1 + s) * (eta + 2 * q ^ 2 * (1 - s)) = eta * s + 2 * q ^ 2 * (1 - s ^ 2) - (-eta) := by
  ring

/-- At its vertex s = eta/(4q²), the parabola F(s) − F(−1) = (1 + s)(eta + 2q²(1 − s)) has the value (eta + 4q²)²/(8q²). -/
theorem width_error_difference_at_vertex (q eta : ℝ) (hq : 0 < q) (heta : 0 < eta) :
    (1 + eta / (4 * q ^ 2)) * (eta + 2 * q ^ 2 * (1 - eta / (4 * q ^ 2))) = (eta + 4 * q ^ 2) ^ 2 / (8 * q ^ 2) := by
  field_simp
  ring

/-- The expression 4q²(1 − q), which is the scaled area q·eta for eta = 4q(1 − q), has derivative 4q(2 − 3q) with respect to the relative depth of focus q. -/
theorem derivative_of_scaled_ellipse_area (q : ℝ) (hq : 0 < q) :
    deriv (fun q ↦ 4 * q ^ 2 * (1 - q)) q = 4 * q * (2 - 3 * q) := by
  have hder : HasDerivAt (fun q ↦ 4 * q ^ 2 * (1 - q)) _ q :=
    (((hasDerivAt_id' _).fun_pow 2).const_mul 4).fun_mul ((hasDerivAt_id' _).const_sub 1)
  rw [hder.deriv]
  ring

end LargestEllipseInAParabolicFocus
